import Mathlib

/-!
# Algebraic steps for the one-loop two-point function and the electron mass shift

In d = 4−2·ep dimensions (ħ = c = 1), the one-loop two-point function B₀ has denominators q²−ma² and (q+p)²−mb², with masses ma, mb, loop momentum q and external momentum p; s = p². Here positive reals q, p replace four-vectors. With Feynman parameter x, M² = (1−x)ma²+x·mb²−x(1−x)s. For equal masses m, y = 2x−1 and b = √(1−4m²/s). In the rest frame of p, W = √s, Ea = √(k²+ma²) and Eb = √(k²+mb²), where k is the spatial loop momentum.

The Feynman-gauge mass shift of an electron of mass m is taken as δm = (αm/4π)[(2−d)(B₀+B₁)+d·B₀]. The on-shell photon–electron integrals are taken as B₀ = K/(1−2·ep) and, for the coefficient of p in the vector integral, B₁ = −K/(2(1−ep)). Here K = (4πμ²/m²)^ep·Γ(ep), μ is the regularisation scale and α the fine-structure constant. The theorems prove algebraic steps only.
-/

open Real

namespace AlgebraicStepsForTheOneLoop

/-- For positive real q, p, x and masses, the combination of the two propagator denominators with weights 1−x and x equals (q+xp)² − M², where M² = (1−x)ma² + x·mb² − x(1−x)p². -/
theorem feynman_denominator_completed_square (ma mb q p x : ℝ) (hma : 0 < ma) (hmb : 0 < mb) (hq : 0 < q) (hp : 0 < p) (hx : 0 < x) :
    (1 - x) * (q ^ 2 - ma ^ 2) + x * ((q + p) ^ 2 - mb ^ 2) = (q + x * p) ^ 2 - ((1 - x) * ma ^ 2 + x * mb ^ 2 - x * (1 - x) * p ^ 2) := by
  ring

/-- For equal masses, substituting x = (1+y)/2 and s = 4m²/(1−b²) turns M²/m² = 1 − x(1−x)s/m² into (b²−y²)/(b²−1), for positive y and b with b² ≠ 1. -/
theorem equal_mass_feynman_mass_ratio_in_y_and_b (y b : ℝ) (hy : 0 < y) (hb : 0 < b) (hne : 1 - b ^ 2 ≠ 0) (hne1 : b ^ 2 - 1 ≠ 0) :
    1 - (1 + y) / 2 * (1 - (1 + y) / 2) * 4 / (1 - b ^ 2) = (b ^ 2 - y ^ 2) / (b ^ 2 - 1) := by
  field_simp
  ring

/-- The two pole terms of the loop-energy integral of B₀, −1/(Ea[(Ea+W)²−Eb²]) and −1/(Eb[(Eb−W)²−Ea²]), add up to (Ea+Eb)/(Ea·Eb[(Ea+Eb)²−W²]), for positive Ea, Eb, W and nonzero denominators. -/
theorem sum_of_energy_pole_terms (Ea Eb W : ℝ) (hEa : 0 < Ea) (hEb : 0 < Eb) (hW : 0 < W)
    (hne : Ea * ((Ea + W) ^ 2 - Eb ^ 2) ≠ 0) (hne1 : Eb * ((Eb - W) ^ 2 - Ea ^ 2) ≠ 0)
    (hne2 : Ea * Eb * ((Ea + Eb) ^ 2 - W ^ 2) ≠ 0) :
    (-1) / (Ea * ((Ea + W) ^ 2 - Eb ^ 2)) - 1 / (Eb * ((Eb - W) ^ 2 - Ea ^ 2)) = (Ea + Eb) / (Ea * Eb * ((Ea + Eb) ^ 2 - W ^ 2)) := by
  grind

/-- With the given on-shell values of B₀ and B₁, the combination [(2−d)(B₀+B₁) + d·B₀]/K, which is the electron mass shift in units of αmK/(4π), equals (3−2·ep)/(1−2·ep), for positive ep other than 1/2 and 1. -/
theorem electron_mass_shift_coefficient (ep : ℝ) (hep : 0 < ep) (hne : 1 - 2 * ep ≠ 0) (hne1 : 2 * (1 - ep) ≠ 0) :
    (2 * ep - 2) * (1 / (1 - 2 * ep) - 1 / (2 * (1 - ep))) + (4 - 2 * ep) / (1 - 2 * ep) = (3 - 2 * ep) / (1 - 2 * ep) := by
  grind

end AlgebraicStepsForTheOneLoop
